import Mathlib

/-!
# Spin exchange and orbital coupling on an e_g bond

Each cubic-lattice site holds one e_g hole in a frozen orbital. Hopping, −ts, connects only σ orbitals (3z²−r² type about the bond); δ is the orthogonal orbital. Us is the same-orbital repulsion, Js the Hund exchange and pair hopping, Us−2Js the interorbital repulsion; ts ≪ Us−3Js. The second-order exchange (triplet minus singlet energy) is J_AF for σσ bonds and −J_F for σδ bonds.

Orbitals cos(χ/2)|3z²−r²⟩ ± sin(χ/2)|x²−y²⟩ form checkerboards in the xy planes; cs = cos χ. For |cs| < 1, in-plane bonds are ferromagnetic when J_F/J_AF > (2cs−1)²/[2(7−4cs²)], and z bonds antiferromagnetic when J_F/J_AF < (1+cs)/[2(1−cs)]. When both inequalities hold, classical spins order A-type.

A ligand displaced by q along a bond has energy ks·q²/2 + gs·q·(x−y), with spring constant ks and Jahn–Teller coupling gs; here x and y are the two holes' σ weights, each minus 1/2.
-/

open Real

namespace SpinExchangeAndOrbitalCouplingOn

/-- For one hole in σ and one in δ, the singlet energy −ts²/(Us−Js) minus the triplet energy −ts²/(Us−3Js) equals J_F = 2ts²·Js/[(Us−3Js)(Us−Js)]. -/
theorem mixed_orbital_singlet_triplet_splitting (ts Us Js : ℝ) (hts : 0 < ts) (hUs : 0 < Us) (hJs : 0 < Js) (hne : Us - 3 * Js ≠ 0)
    (hne1 : Us - Js ≠ 0) (hne2 : (Us - 3 * Js) * (Us - Js) ≠ 0) :
    ts ^ 2 / (Us - 3 * Js) - ts ^ 2 / (Us - Js) = 2 * ts ^ 2 * Js / ((Us - 3 * Js) * (Us - Js)) := by
  field_simp
  ring

/-- For two σ holes, the contributions of the intermediate singlet levels Us−Js and Us+Js add up to J_AF = 4ts²·Us/(Us²−Js²). -/
theorem sigma_sigma_exchange_closed_form (ts Us Js : ℝ) (hts : 0 < ts) (hUs : 0 < Us) (hJs : 0 < Js) (hne : Us - Js ≠ 0)
    (hne1 : Us ^ 2 - Js ^ 2 ≠ 0) :
    2 * ts ^ 2 * (1 / (Us - Js) + 1 / (Us + Js)) = 4 * ts ^ 2 * Us / (Us ^ 2 - Js ^ 2) := by
  field_simp
  ring

/-- The upper bound on J_F/J_AF for antiferromagnetic z bonds minus the lower bound for ferromagnetic in-plane bonds equals 3(1+2cs−2cs²)/[(1−cs)(7−4cs²)], wherever the denominators are nonzero. -/
theorem a_type_upper_minus_lower_bound (cs : ℝ) (hne : 2 * (1 - cs) ≠ 0) (hne1 : 2 * (7 - 4 * cs ^ 2) ≠ 0)
    (hne2 : (1 - cs) * (7 - 4 * cs ^ 2) ≠ 0) :
    (1 + cs) / (2 * (1 - cs)) - (2 * cs - 1) ^ 2 / (2 * (7 - 4 * cs ^ 2)) = 3 * (1 + 2 * cs - 2 * cs ^ 2) / ((1 - cs) * (7 - 4 * cs ^ 2)) := by
  grind

/-- The quadratic 1+2cs−2cs² in the numerator of the difference of the two bounds factors as 2(cs−c₋)(c₊−cs), with c₋ = (1−√3)/2 and c₊ = (1+√3)/2. -/
theorem a_type_bound_difference_numerator_factorization (cs : ℝ) :
    1 + 2 * cs - 2 * cs ^ 2 = 2 * (cs - (1 - √3) / 2) * ((1 + √3) / 2 - cs) := by
  grind

/-- At the displacement q = −gs·(x−y)/ks, the ligand's elastic plus Jahn–Teller energy equals the intersite orbital coupling (gs²/ks)·x·y minus the single-site terms gs²·(x²+y²)/(2ks). -/
theorem ligand_energy_at_relaxed_displacement (x y gs ks : ℝ) (hgs : 0 < gs) (hks : 0 < ks) :
    ks * ((-gs) * (x - y) / ks) ^ 2 / 2 + gs * ((-gs) * (x - y) / ks) * (x - y) = gs ^ 2 / ks * x * y - gs ^ 2 / (2 * ks) * (x ^ 2 + y ^ 2) := by
  field_simp
  ring

end SpinExchangeAndOrbitalCouplingOn
